import Mathlib

/-!
# Density of a silylene with a decaying source and loss to hydrogen

A silylene, SiH₂ or SiCl₂, is produced in hydrogen gas at constant temperature, pressure and hydrogen density. Its production rate per volume at time u is A·exp(−b·u), where A is the rate at time zero and b is the net decay constant of the source. The silylene is lost only by reaction with hydrogen, at the constant loss rate a per molecule. This loss rate is larger than b, and d = a − b is the difference. S is the number of silylene molecules per volume at time u, given by S = A·(exp(−b·u) − exp(−a·u))/(a − b).
-/

open Real

namespace DensityOfASilyleneWithA

/-- The time derivative of the silylene density at time u equals the production rate A·exp(−b·u) minus the loss rate per volume a·S. -/
theorem silylene_density_satisfies_rate_equation (b d A u a S : ℝ) (hb : 0 < b) (hd : 0 < d) (hA : 0 < A) (hu : 0 < u) (hne : a - b ≠ 0)
    (hne1 : b + d - b ≠ 0) (ea : a = b + d)
    (eS : S = A * (exp ((-b) * u) - exp ((-a) * u)) / (a - b)) :
    deriv (fun u ↦ A * (exp ((-b) * u) - exp ((-(b + d)) * u)) / (b + d - b)) u = A * exp ((-b) * u) - a * S := by
  subst eS ea
  have hder : HasDerivAt (fun u ↦ A * (exp ((-b) * u) - exp ((-(b + d)) * u)) / (b + d - b)) _ u :=
    ((((hasDerivAt_id' _).const_mul (-b)).exp.fun_sub ((hasDerivAt_id' _).const_mul (-(b + d))).exp).const_mul A).div_const (b + d - b)
  rw [hder.deriv]
  field_simp
  ring

/-- The expression for the silylene density gives zero at time zero. -/
theorem silylene_density_zero_at_start (b d A : ℝ) (hb : 0 < b) (hd : 0 < d) (hA : 0 < A) (hne : b + d - b ≠ 0) :
    A * (exp ((-b) * 0) - exp ((-(b + d)) * 0)) / (b + d - b) = 0 := by
  ring

end DensityOfASilyleneWithA
